import Mathlib

/-!
# On/off current ratio of a DRAM access transistor

A DRAM storage node has constant capacitance C. Write-back raises its voltage by dw within the write time ts; during the retention time tl it may fall by at most dr. Ia and Ib are the access transistor's mean on and off currents. If all charge passes through the transistor, these requirements give Ib·tl/dr ≤ C ≤ Ia·ts/dw.

When both times are met exactly, the on current is C·dw/ts and the total retention current is C·dr/tl. An additional mean leakage current Ix, or k·C with k the leakage per capacitance, leaves C·dr/tl − Ix for the transistor.

In charge sharing, a cell at voltage V2 is connected to an isolated bit line of capacitance Cb precharged to Vp. Dsh is the cell's resulting voltage drop, which write-back must restore. C, Cb, V2, Vp, dw, dr, ts, tl, Ia, Ib, Ix and k are positive.
-/

open Real

namespace OnOffCurrentRatioOfA

/-- The upper capacitance bound Ia·ts/dw divided by the lower bound Ib·tl/dr equals the on/off ratio Ia/Ib divided by (tl/ts)·(dw/dr). -/
theorem capacitance_bound_ratio_eq_current_ratio_over_required_ratio (dw dr ts tl Ia Ib : ℝ) (hdw : 0 < dw) (hdr : 0 < dr) (hts : 0 < ts) (htl : 0 < tl)
    (hIa : 0 < Ia) (hIb : 0 < Ib) :
    Ia * ts / dw / (Ib * tl / dr) = Ia / Ib / (tl / ts * (dw / dr)) := by
  field_simp

/-- For the swing Dsh = Cb·(V2 − Vp)/(C + Cb), the charge C·Dsh lost by the cell equals the charge Cb·(V2 − Vp − Dsh) gained by the bit line. -/
theorem charge_sharing_swing_satisfies_charge_balance (C Cb V2 Vp Dsh : ℝ) (hC : 0 < C) (hCb : 0 < Cb) (hV2 : 0 < V2) (hVp : 0 < Vp)
    (eDsh : Dsh = Cb * (V2 - Vp) / (C + Cb)) :
    C * Dsh = Cb * (V2 - Vp - Dsh) := by
  subst eDsh
  field_simp
  ring

/-- With an additional leakage Ix, the ratio of the on current C·dw/ts to the off current C·dr/tl − Ix equals (tl/ts)·(dw/dr) divided by 1 − Ix·tl/(C·dr), provided the denominators are nonzero. -/
theorem required_on_off_ratio_with_extra_leakage (C dw dr Ix ts tl : ℝ) (hC : 0 < C) (hdw : 0 < dw) (hdr : 0 < dr) (hIx : 0 < Ix)
    (hts : 0 < ts) (htl : 0 < tl) (hne : C * dr / tl - Ix ≠ 0)
    (hne1 : 1 - Ix * tl / (C * dr) ≠ 0) :
    C * dw / ts / (C * dr / tl - Ix) = tl / ts * (dw / dr) / (1 - Ix * tl / (C * dr)) := by
  field_simp

/-- With an additional leakage k·C, the ratio of the on current C·dw/ts to the off current C·dr/tl − k·C equals (tl/ts)·(dw/dr) divided by 1 − k·tl/dr, provided the denominators are nonzero. This expression does not contain C. -/
theorem capacitance_cancels_for_leakage_proportional_to_capacitance (C dw dr k ts tl : ℝ) (hC : 0 < C) (hdw : 0 < dw) (hdr : 0 < dr) (hk : 0 < k)
    (hts : 0 < ts) (htl : 0 < tl) (hne : C * dr / tl - k * C ≠ 0)
    (hne1 : 1 - k * tl / dr ≠ 0) :
    C * dw / ts / (C * dr / tl - k * C) = tl / ts * (dw / dr) / (1 - k * tl / dr) := by
  field_simp

end OnOffCurrentRatioOfA
